import Mathlib

/-!
# Water release from reactor walls during a purge

A well-mixed reactor at constant temperature is purged after a water pulse. Water leaves independent wall sites by first-order desorption and does not readsorb. A site with desorption energy y empties at the rate constant nn·exp(−y/th), where nn is the attempt frequency and th is the thermal energy k_B·T. The time since the start of the purge is tt.

The gas is ideal. The chamber volume is vv, and ss is the volumetric removal rate, so a water pressure p is removed at the rate ss·p in the pressure balance. The constant cc sets the size of the pressure: in the wall-fed tail p = cc/tt it is pressure times time, and in the exponential decay p = cc·exp(−ss·tt/vv) it is the pressure at tt = 0.
-/

open Real

namespace WaterReleaseFromReactorWallsDuring

/-- The derivative of (th/tt)·exp(−k·tt) with respect to the desorption energy y, where k = nn·exp(−y/th) is the rate constant, is k·exp(−k·tt). This is the desorption rate at time tt per initially occupied site of energy y. -/
theorem deriv_energy_antiderivative_eq_site_release_rate (y th tt nn : ℝ) (hy : 0 < y) (hth : 0 < th) (htt : 0 < tt) (hnn : 0 < nn) :
    deriv (fun y ↦ th / tt * exp ((-nn) * tt * exp ((-y) / th))) y = nn * exp ((-y) / th) * exp ((-nn) * tt * exp ((-y) / th)) := by
  have hder : HasDerivAt (fun y ↦ th / tt * exp ((-nn) * tt * exp ((-y) / th))) _ y :=
    (((hasDerivAt_id' _).fun_neg.div_const th).exp.const_mul ((-nn) * tt)).exp.const_mul (th / tt)
  rw [hder.deriv]
  field_simp

/-- For a water pressure that falls as cc/tt, the magnitude of the storage term, volume times the time derivative of the pressure, is vv/(ss·tt) relative to the removal term. -/
theorem storage_to_removal_ratio_of_inverse_time_tail (tt vv ss cc : ℝ) (htt : 0 < tt) (hvv : 0 < vv) (hss : 0 < ss) (hcc : 0 < cc) :
    (-vv) * deriv (fun tt ↦ cc / tt) tt / (ss * cc / tt) = vv / (ss * tt) := by
  have hder : HasDerivAt (fun tt ↦ cc / tt) _ tt :=
    (hasDerivAt_const _ cc).fun_div (hasDerivAt_id' _) (by positivity)
  rw [hder.deriv]
  field_simp
  ring

/-- The pressure cc·exp(−ss·tt/vv) satisfies the water balance without wall release: volume times the time derivative of the pressure equals minus the removal rate times the pressure. -/
theorem exponential_decay_satisfies_source_free_balance (tt vv ss cc : ℝ) (htt : 0 < tt) (hvv : 0 < vv) (hss : 0 < ss) (hcc : 0 < cc) :
    vv * deriv (fun tt ↦ cc * exp ((-ss) * tt / vv)) tt = (-ss) * cc * exp ((-ss) * tt / vv) := by
  have hder : HasDerivAt (fun tt ↦ cc * exp ((-ss) * tt / vv)) _ tt :=
    (((hasDerivAt_id' _).const_mul (-ss)).div_const vv).exp.const_mul cc
  rw [hder.deriv]
  field_simp

end WaterReleaseFromReactorWallsDuring
